import Mathlib

/-!
# Inferring the kinetic-energy ordering from three levels of a graded quantum well

An electron in a graded AlGaAs well (one band, zero in-plane momentum) has a parabolic band edge and mass m = m₀(1+k·z²) at position z; mm = m/m₀ and ff = 1/mm. Its von Roos kinetic energy is ¼(m^α·p·m^(−1−s)·p·m^γ + m^γ·p·m^(−1−s)·p·m^α), with momentum p and ordering parameter s = α+γ.

The ground level, measured from the band edge at z = 0, is e0; the first and second level spacings are t1 and t2. The results of first-order perturbation theory in k are taken as premises: the energy Δ = ħ²k/m₀ equals 2(t1−t2), and the inferred value of s is sx = (t1−2·e0)/Δ − 1/4.

The three measurement errors are independent: v0 is the standard error of e0, and vt that of each spacing. A proposed value sp of s is tested with the combination Dx = t1 − 2·e0 − (2·sp+1/2)(t1−t2).
-/

open Real

namespace InferringTheKineticEnergyOrderingFrom

/-- For the parabolic mass profile mm = 1 + k·z² with k > 0 and its inverse ff, at z > 0, (dff/dz)²/ff equals (dmm/dz)²/mm³. -/
theorem inverse_mass_gradient_term_eq_mass_gradient_term (z k mm ff : ℝ) (hz : 0 < z) (hk : 0 < k) (emm : mm = 1 + k * z ^ 2) (eff : ff = 1 / mm) :
    (deriv (fun z ↦ 1 / (1 + k * z ^ 2)) z) ^ 2 / ff = (deriv (fun z ↦ 1 + k * z ^ 2) z) ^ 2 / mm ^ 3 := by
  subst eff emm
  have hder1 : HasDerivAt (fun z ↦ 1 / (1 + k * z ^ 2)) _ z :=
    (hasDerivAt_const _ 1).fun_div ((((hasDerivAt_id' _).fun_pow 2).const_mul k).const_add 1) (by positivity)
  have hder2 : HasDerivAt (fun z ↦ 1 + k * z ^ 2) _ z :=
    (((hasDerivAt_id' _).fun_pow 2).const_mul k).const_add 1
  rw [hder1.deriv, hder2.deriv]
  field_simp
  ring

/-- At fixed spacings, the derivative of the inferred ordering parameter with respect to the ground level e0 is −2/Δ, where Δ = 2(t1−t2) is nonzero. -/
theorem ordering_parameter_deriv_ground_level (e0 t1 t2 : ℝ) (he0 : 0 < e0) (ht1 : 0 < t1) (ht2 : 0 < t2) (hne : 2 * (t1 - t2) ≠ 0) :
    deriv (fun e0 ↦ (t1 - 2 * e0) / (2 * (t1 - t2)) - 1 / 4) e0 = (-2) / (2 * (t1 - t2)) := by
  have hder : HasDerivAt (fun e0 ↦ (t1 - 2 * e0) / (2 * (t1 - t2)) - 1 / 4) _ e0 :=
    ((((hasDerivAt_id' _).const_mul 2).const_sub t1).div_const (2 * (t1 - t2))).sub_const (1 / 4)
  rw [hder.deriv]
  ring

/-- At fixed e0 and t2, the derivative of the inferred ordering parameter with respect to the first spacing t1 is (1/2 − 2·sx)/Δ, where Δ = 2(t1−t2) is nonzero. -/
theorem ordering_parameter_deriv_first_spacing (e0 t1 t2 sx : ℝ) (he0 : 0 < e0) (ht1 : 0 < t1) (ht2 : 0 < t2) (hne : 2 * (t1 - t2) ≠ 0)
    (esx : sx = (t1 - 2 * e0) / (2 * (t1 - t2)) - 1 / 4) :
    deriv (fun t1 ↦ (t1 - 2 * e0) / (2 * (t1 - t2)) - 1 / 4) t1 = (1 / 2 - 2 * sx) / (2 * (t1 - t2)) := by
  subst esx
  have hder : HasDerivAt (fun t1 ↦ (t1 - 2 * e0) / (2 * (t1 - t2)) - 1 / 4) _ t1 :=
    (((hasDerivAt_id' _).sub_const (2 * e0)).fun_div (((hasDerivAt_id' _).sub_const t2).const_mul 2) hne).sub_const (1 / 4)
  rw [hder.deriv]
  grind

/-- At fixed e0 and t1, the derivative of the inferred ordering parameter with respect to the second spacing t2 is (1/2 + 2·sx)/Δ, where Δ = 2(t1−t2) is nonzero. -/
theorem ordering_parameter_deriv_second_spacing (e0 t1 t2 sx : ℝ) (he0 : 0 < e0) (ht1 : 0 < t1) (ht2 : 0 < t2) (hne : 2 * (t1 - t2) ≠ 0)
    (esx : sx = (t1 - 2 * e0) / (2 * (t1 - t2)) - 1 / 4) :
    deriv (fun t2 ↦ (t1 - 2 * e0) / (2 * (t1 - t2)) - 1 / 4) t2 = (1 / 2 + 2 * sx) / (2 * (t1 - t2)) := by
  subst esx
  have hder : HasDerivAt (fun t2 ↦ (t1 - 2 * e0) / (2 * (t1 - t2)) - 1 / 4) _ t2 :=
    ((hasDerivAt_const _ (t1 - 2 * e0)).fun_div (((hasDerivAt_id' _).const_sub t1).const_mul 2) hne).sub_const (1 / 4)
  rw [hder.deriv]
  grind

/-- The first-order error-propagation sum for the inferred ordering parameter, that is, its squared derivatives with respect to e0, t1 and t2 weighted by the squared standard errors, equals (4·v0² + (1/2 + 8·sx²)·vt²)/Δ² for nonzero Δ = 2(t1−t2). -/
theorem ordering_parameter_propagated_variance (v0 vt e0 t1 t2 sx : ℝ) (hv0 : 0 < v0) (hvt : 0 < vt) (he0 : 0 < e0) (ht1 : 0 < t1)
    (ht2 : 0 < t2) (hne : 2 * (t1 - t2) ≠ 0) (hne1 : (2 * (t1 - t2)) ^ 2 ≠ 0)
    (esx : sx = (t1 - 2 * e0) / (2 * (t1 - t2)) - 1 / 4) :
    (deriv (fun e0 ↦ (t1 - 2 * e0) / (2 * (t1 - t2)) - 1 / 4) e0) ^ 2 * v0 ^ 2 + ((deriv (fun t1 ↦ (t1 - 2 * e0) / (2 * (t1 - t2)) - 1 / 4) t1) ^ 2 + (deriv (fun t2 ↦ (t1 - 2 * e0) / (2 * (t1 - t2)) - 1 / 4) t2) ^ 2) * vt ^ 2 = (4 * v0 ^ 2 + (1 / 2 + 8 * sx ^ 2) * vt ^ 2) / (2 * (t1 - t2)) ^ 2 := by
  subst esx
  have hder1 : HasDerivAt (fun e0 ↦ (t1 - 2 * e0) / (2 * (t1 - t2)) - 1 / 4) _ e0 :=
    ((((hasDerivAt_id' _).const_mul 2).const_sub t1).div_const (2 * (t1 - t2))).sub_const (1 / 4)
  have hder2 : HasDerivAt (fun t1 ↦ (t1 - 2 * e0) / (2 * (t1 - t2)) - 1 / 4) _ t1 :=
    (((hasDerivAt_id' _).sub_const (2 * e0)).fun_div (((hasDerivAt_id' _).sub_const t2).const_mul 2) hne).sub_const (1 / 4)
  have hder3 : HasDerivAt (fun t2 ↦ (t1 - 2 * e0) / (2 * (t1 - t2)) - 1 / 4) _ t2 :=
    ((hasDerivAt_const _ (t1 - 2 * e0)).fun_div (((hasDerivAt_id' _).const_sub t1).const_mul 2) hne).sub_const (1 / 4)
  rw [hder1.deriv, hder2.deriv, hder3.deriv]
  grind

/-- For nonzero Δ = 2(t1−t2), the test combination Dx equals Δ times the difference sx − sp between the inferred and the proposed ordering parameter. -/
theorem test_combination_eq_scaled_ordering_difference (e0 t1 t2 sp Dx sx : ℝ) (he0 : 0 < e0) (ht1 : 0 < t1) (ht2 : 0 < t2)
    (hne : 2 * (t1 - t2) ≠ 0) (eDx : Dx = t1 - 2 * e0 - (2 * sp + 1 / 2) * (t1 - t2))
    (esx : sx = (t1 - 2 * e0) / (2 * (t1 - t2)) - 1 / 4) :
    Dx = 2 * (t1 - t2) * (sx - sp) := by
  subst esx eDx
  grind

/-- The error-propagation sum for the test combination Dx, that is, its squared derivatives with respect to e0, t1 and t2 weighted by the squared standard errors, equals 4·v0² + (1/2 + 8·sp²)·vt². -/
theorem test_combination_propagated_variance (v0 vt e0 t1 t2 sp : ℝ) (hv0 : 0 < v0) (hvt : 0 < vt) (he0 : 0 < e0) (ht1 : 0 < t1)
    (ht2 : 0 < t2) :
    (deriv (fun e0 ↦ t1 - 2 * e0 - (2 * sp + 1 / 2) * (t1 - t2)) e0) ^ 2 * v0 ^ 2 + ((deriv (fun t1 ↦ t1 - 2 * e0 - (2 * sp + 1 / 2) * (t1 - t2)) t1) ^ 2 + (deriv (fun t2 ↦ t1 - 2 * e0 - (2 * sp + 1 / 2) * (t1 - t2)) t2) ^ 2) * vt ^ 2 = 4 * v0 ^ 2 + (1 / 2 + 8 * sp ^ 2) * vt ^ 2 := by
  have hder1 : HasDerivAt (fun e0 ↦ t1 - 2 * e0 - (2 * sp + 1 / 2) * (t1 - t2)) _ e0 :=
    (((hasDerivAt_id' _).const_mul 2).const_sub t1).sub_const ((2 * sp + 1 / 2) * (t1 - t2))
  have hder2 : HasDerivAt (fun t1 ↦ t1 - 2 * e0 - (2 * sp + 1 / 2) * (t1 - t2)) _ t1 :=
    ((hasDerivAt_id' _).sub_const (2 * e0)).fun_sub (((hasDerivAt_id' _).sub_const t2).const_mul (2 * sp + 1 / 2))
  have hder3 : HasDerivAt (fun t2 ↦ t1 - 2 * e0 - (2 * sp + 1 / 2) * (t1 - t2)) _ t2 :=
    (((hasDerivAt_id' _).const_sub t1).const_mul (2 * sp + 1 / 2)).const_sub (t1 - 2 * e0)
  rw [hder1.deriv, hder2.deriv, hder3.deriv]
  ring

end InferringTheKineticEnergyOrderingFrom
